import Mathlib

/-!
# Transport of Mo₃O₉ vapour through an outlet channel by flow and diffusion

Oxygen flows over solid MoO₃ and carries Mo₃O₉ vapour out through a straight, isothermal channel. The state is steady, velocity and concentration are uniform over each cross-section, the vapour is dilute, and none is deposited on the wall. The gas is saturated at the inlet, and the vapour is removed completely at the end.

x is the distance from the inlet, L the channel length, A the cross-sectional area, Q the volume flow at channel conditions, D the diffusion coefficient of Mo₃O₉ in oxygen, and ceq the saturation concentration of Mo₃O₉. The concentration at x is cprof = ceq·(1 − exp(−Q(L − x)/(DA)))/(1 − exp(−QL/(DA))), and nf = ceq·Q/(1 − exp(−QL/(DA))) is the molar rate of Mo₃O₉ towards the outlet.
-/

open Real

namespace TransportOfMoOVapourThrough

/-- For the given concentration profile, carrier transport and diffusion at any position x > 0 add up to the molar rate nf, which does not depend on x. -/
theorem flow_plus_diffusion_eq_molar_rate (x L A Q D ceq cprof nf : ℝ) (hx : 0 < x) (hL : 0 < L) (hA : 0 < A) (hQ : 0 < Q)
    (hD : 0 < D) (hceq : 0 < ceq) (hne : 1 - exp ((-Q) * L / (D * A)) ≠ 0)
    (ecprof : cprof = ceq * (1 - exp ((-Q) * (L - x) / (D * A))) / (1 - exp ((-Q) * L / (D * A))))
    (enf : nf = ceq * Q / (1 - exp ((-Q) * L / (D * A)))) :
    Q * cprof - D * A * deriv (fun x ↦ ceq * (1 - exp ((-Q) * (L - x) / (D * A))) / (1 - exp ((-Q) * L / (D * A)))) x = nf := by
  subst enf ecprof
  have hder : HasDerivAt (fun x ↦ ceq * (1 - exp ((-Q) * (L - x) / (D * A))) / (1 - exp ((-Q) * L / (D * A)))) _ x :=
    ((((((hasDerivAt_id' _).const_sub L).const_mul (-Q)).div_const (D * A)).exp.const_sub 1).const_mul ceq).div_const (1 - exp ((-Q) * L / (D * A)))
  rw [hder.deriv]
  field_simp
  ring

/-- At the inlet, x = 0, the concentration profile takes the saturation value ceq. -/
theorem concentration_at_inlet_eq_saturation (L A Q D ceq : ℝ) (hL : 0 < L) (hA : 0 < A) (hQ : 0 < Q) (hD : 0 < D) (hceq : 0 < ceq)
    (hne : 1 - exp ((-Q) * L / (D * A)) ≠ 0) :
    ceq * (1 - exp ((-Q) * (L - 0) / (D * A))) / (1 - exp ((-Q) * L / (D * A))) = ceq := by
  grind

/-- At the end of the channel, x = L, the concentration profile is zero. -/
theorem concentration_at_channel_end_eq_zero (L A Q D ceq : ℝ) (hL : 0 < L) (hA : 0 < A) (hQ : 0 < Q) (hD : 0 < D) (hceq : 0 < ceq)
    (hne : 1 - exp ((-Q) * L / (D * A)) ≠ 0) :
    ceq * (1 - exp ((-Q) * (L - L) / (D * A))) / (1 - exp ((-Q) * L / (D * A))) = 0 := by
  norm_num

end TransportOfMoOVapourThrough
